import Mathlib

/-!
# Potential and field in the saturated region of an nMOS transistor

In a saturated silicon nMOS transistor, the region between the saturation point and the drain is modelled as a slab under the gate oxide, with constant charge −q per unit area. No displacement crosses its bottom.

y is the distance from the saturation point towards the drain, and Es is the magnitude of the lateral field at that point. The length a is √(εₛ·d·t/εₒ), with slab depth d, oxide thickness t, and permittivities εₛ of silicon and εₒ of the oxide.

p is the slab potential, vg the effective gate potential, shifted so that the voltage across the oxide is vg − p, and cox the oxide capacitance per unit area. The potential along the slab can be found by minimising an electrostatic functional, which contains the oxide term cox/2·(vg − p)² and the charge term q·p.
-/

open Real

namespace PotentialAndFieldInTheSaturated

/-- If the slab potential, measured from its value at the saturation point, is a·Es·sinh(y/a), then the magnitude of the lateral field, its derivative with respect to y, is Es·cosh(y/a). -/
theorem lateral_field_of_sinh_potential (y a Es : ℝ) (hy : 0 < y) (ha : 0 < a) (hEs : 0 < Es) :
    deriv (fun y ↦ a * Es * sinh (y / a)) y = Es * cosh (y / a) := by
  have hder : HasDerivAt (fun y ↦ a * Es * sinh (y / a)) _ y :=
    ((hasDerivAt_id' _).div_const a).sinh.const_mul (a * Es)
  rw [hder.deriv]
  field_simp

/-- The oxide term and the charge term of the functional add up to a single square containing the slab potential p, plus two terms that do not depend on p. -/
theorem oxide_and_charge_terms_complete_square (p cox vg q : ℝ) (hp : 0 < p) (hcox : 0 < cox) (hvg : 0 < vg) (hq : 0 < q) :
    cox / 2 * (vg - p) ^ 2 + q * p = cox / 2 * (p - vg + q / cox) ^ 2 + q * vg - q ^ 2 / (2 * cox) := by
  field_simp
  ring

end PotentialAndFieldInTheSaturated
